import Mathlib

/-!
# Floating body of an SOI transistor: diode conductance, drain step and ionization slope

An n-channel SOI transistor has a floating neutral body, a grounded source and constant gate and substrate voltages. Impact ionization feeds holes into the body, and the body–source diode removes them. The ionization current is assumed to depend on the drain voltage alone; its change with body voltage is neglected. Junction leakage is constant, and parasitic bipolar current is left out.

Diode: x is the body voltage, s the saturation current, b the ideality factor times kT/q.

Small drain step: t is the time after the step, g the diode conductance, gi the derivative of the ionization current with respect to drain voltage, cb the total body capacitance, cd minus the derivative of body charge with respect to drain voltage.

Ionization model: w is the drain voltage minus the constant saturation voltage; the current is proportional to w·exp(−b/w), where b is now a constant voltage.
-/

open Real

namespace FloatingBodyOfAnSoiTransistor

/-- The derivative of the body–source diode current with respect to body voltage equals the sum of the diode current and the saturation current, divided by the ideality factor times kT/q. -/
theorem diode_conductance_eq_current_plus_saturation_div_voltage (x s b : ℝ) (hx : 0 < x) (hs : 0 < s) (hb : 0 < b) :
    deriv (fun x ↦ s * (exp (x / b) - 1)) x = (s * (exp (x / b) - 1) + s) / b := by
  have hder : HasDerivAt (fun x ↦ s * (exp (x / b) - 1)) _ x :=
    (((hasDerivAt_id' _).div_const b).exp.sub_const 1).const_mul s
  rw [hder.deriv]
  ring

/-- The body-voltage change per unit drain step, v(t) = gi/g + (cd/cb − gi/g)·exp(−g·t/cb), satisfies cb·dv/dt + g·v = gi. This is the linearised charge balance of the body for an ionization current independent of body voltage. -/
theorem body_step_response_satisfies_linearised_charge_balance (t g gi cb cd : ℝ) (ht : 0 < t) (hg : 0 < g) (hgi : 0 < gi) (hcb : 0 < cb) (hcd : 0 < cd) :
    cb * deriv (fun t ↦ gi / g + (cd / cb - gi / g) * exp ((-g) * t / cb)) t + g * (gi / g + (cd / cb - gi / g) * exp ((-g) * t / cb)) = gi := by
  have hder : HasDerivAt (fun t ↦ gi / g + (cd / cb - gi / g) * exp ((-g) * t / cb)) _ t :=
    ((((hasDerivAt_id' _).const_mul (-g)).div_const cb).exp.const_mul (cd / cb - gi / g)).const_add (gi / g)
  rw [hder.deriv]
  field_simp
  ring

/-- For an ionization current proportional to w·exp(−b/w), the derivative of its logarithm with respect to w is 1/w + b/w². -/
theorem log_ionization_current_slope (w b : ℝ) (hw : 0 < w) (hb : 0 < b) :
    deriv (fun w ↦ log (w * exp ((-b) / w))) w = 1 / w + b / w ^ 2 := by
  have hder : HasDerivAt (fun w ↦ log (w * exp ((-b) / w))) _ w :=
    ((hasDerivAt_id' _).fun_mul ((hasDerivAt_const _ (-b)).fun_div (hasDerivAt_id' _) (by positivity)).exp).log (by positivity)
  rw [hder.deriv]
  field_simp
  ring

end FloatingBodyOfAnSoiTransistor
